import Mathlib

/-!
# Steady yield and surface Al fraction of chlorinated AlGaN under argon ions

A chlorinated AlₓGa₁₋ₓN film with bulk Al fraction x is etched by Ar⁺ ions. Metal leaves from a uniformly mixed surface layer holding Nl metal atoms per unit area; each removed atom is replaced from the bulk. The constants a and b are the yields (metal atoms per ion) of surfaces whose metal is all Al and all Ga, respectively. At surface Al fraction th, an ion removes on average th·a Al and (1−th)·b Ga atoms, in total yf. With p the dose (ions per unit area), the Al balance is Nl·d(th)/dp = x·yf − th·a, starting from th = x.

Ds = (1−x)·a + x·b sets the relaxation dose Nl/Ds. Yi is the initial total yield, Ys the steady total yield, and xss the steady surface Al fraction; thp and yp are the surface Al fraction and total yield at dose p.
-/

open Real

namespace SteadyYieldAndSurfaceAlFraction

/-- The net number of Al atoms gained by the surface layer per ion, x·yf − th·a, equals x·b − Ds·th. -/
theorem net_al_gain_linear_in_surface_fraction (x th a b Ds yf : ℝ) (hx : 0 < x) (hth : 0 < th) (ha : 0 < a) (hb : 0 < b)
    (eDs : Ds = (1 - x) * a + x * b) (eyf : yf = th * a + (1 - th) * b) :
    x * yf - th * a = x * b - Ds * th := by
  subst eyf eDs
  ring

/-- At the surface Al fraction xss = x·b/Ds, the Al supplied from the bulk equals the Al removed. -/
theorem net_al_gain_vanishes_at_steady_fraction (x a b Ds xss : ℝ) (hx : 0 < x) (ha : 0 < a) (hb : 0 < b) (hne : Ds ≠ 0)
    (eDs : Ds = (1 - x) * a + x * b) (exss : xss = x * b / Ds) :
    x * (xss * a + (1 - xss) * b) - xss * a = 0 := by
  subst exss eDs
  field_simp
  ring

/-- The total yield at the surface Al fraction xss equals Ys = 1/(x/a + (1−x)/b), the harmonic mean of the two yields weighted by the bulk fractions. -/
theorem steady_yield_is_weighted_harmonic_mean (x a b Ys Ds xss : ℝ) (hx : 0 < x) (ha : 0 < a) (hb : 0 < b)
    (hne : x / a + (1 - x) / b ≠ 0) (hne1 : Ds ≠ 0) (eYs : Ys = 1 / (x / a + (1 - x) / b))
    (eDs : Ds = (1 - x) * a + x * b) (exss : xss = x * b / Ds) :
    xss * a + (1 - xss) * b = Ys := by
  subst exss eDs eYs
  grind

/-- The steady yield Ys can also be written as a·b/Ds. -/
theorem steady_yield_product_form (x a b Ds Ys : ℝ) (hx : 0 < x) (ha : 0 < a) (hb : 0 < b) (hne : x / a + (1 - x) / b ≠ 0)
    (hne1 : Ds ≠ 0) (eDs : Ds = (1 - x) * a + x * b) (eYs : Ys = 1 / (x / a + (1 - x) / b)) :
    Ys = a * b / Ds := by
  subst eYs eDs
  field_simp
  ring

/-- The steady surface Al fraction equals the bulk Al fraction times the ratio of the steady yield to the Al yield: xss = x·Ys/a. -/
theorem steady_al_fraction_from_steady_yield (x a b Ys Ds xss : ℝ) (hx : 0 < x) (ha : 0 < a) (hb : 0 < b)
    (hne : x / a + (1 - x) / b ≠ 0) (hne1 : Ds ≠ 0) (eYs : Ys = 1 / (x / a + (1 - x) / b))
    (eDs : Ds = (1 - x) * a + x * b) (exss : xss = x * b / Ds) :
    xss = x * Ys / a := by
  subst exss eDs eYs
  grind

/-- The steady surface Al fraction minus the bulk Al fraction equals x·(1−x)·(b−a)/Ds. -/
theorem steady_minus_bulk_al_fraction (x a b Ds xss : ℝ) (hx : 0 < x) (ha : 0 < a) (hb : 0 < b) (hne : Ds ≠ 0)
    (eDs : Ds = (1 - x) * a + x * b) (exss : xss = x * b / Ds) :
    xss - x = x * (1 - x) * (b - a) / Ds := by
  subst exss eDs
  field_simp
  ring

/-- The initial yield, which is the weighted arithmetic mean of a and b, minus the steady yield equals x·(1−x)·(b−a)²/Ds. -/
theorem initial_minus_steady_yield (x a b Ds Yi Ys : ℝ) (hx : 0 < x) (ha : 0 < a) (hb : 0 < b)
    (hne : x / a + (1 - x) / b ≠ 0) (hne1 : Ds ≠ 0) (eDs : Ds = (1 - x) * a + x * b)
    (eYi : Yi = x * a + (1 - x) * b) (eYs : Ys = 1 / (x / a + (1 - x) / b)) :
    Yi - Ys = x * (1 - x) * (b - a) ^ 2 / Ds := by
  subst eYs eYi eDs
  grind

/-- The surface Al fraction thp = xss − (xss−x)·exp(−p·Ds/Nl) satisfies the Al balance at every positive dose: Nl times its derivative with respect to p equals x·yp − thp·a. -/
theorem exponential_relaxation_satisfies_al_balance (x a b Nl p Ds xss thp yp : ℝ) (hx : 0 < x) (ha : 0 < a) (hb : 0 < b) (hNl : 0 < Nl)
    (hp : 0 < p) (hne : Ds ≠ 0) (hne1 : (1 - x) * a + x * b ≠ 0)
    (eDs : Ds = (1 - x) * a + x * b) (exss : xss = x * b / Ds)
    (ethp : thp = xss - (xss - x) * exp ((-p) * Ds / Nl))
    (eyp : yp = thp * a + (1 - thp) * b) :
    Nl * deriv (fun p ↦ x * b / ((1 - x) * a + x * b) - (x * b / ((1 - x) * a + x * b) - x) * exp ((-p) * ((1 - x) * a + x * b) / Nl)) p = x * yp - thp * a := by
  subst eyp ethp exss eDs
  have hder : HasDerivAt (fun p ↦ x * b / ((1 - x) * a + x * b) - (x * b / ((1 - x) * a + x * b) - x) * exp ((-p) * ((1 - x) * a + x * b) / Nl)) _ p :=
    ((((hasDerivAt_id' _).fun_neg.mul_const ((1 - x) * a + x * b)).div_const Nl).exp.const_mul (x * b / ((1 - x) * a + x * b) - x)).const_sub (x * b / ((1 - x) * a + x * b))
  rw [hder.deriv]
  field_simp
  ring

/-- At zero dose, the exponential expression for the surface Al fraction equals the bulk Al fraction x. -/
theorem exponential_relaxation_starts_at_bulk_fraction (x a b Nl : ℝ) (hx : 0 < x) (ha : 0 < a) (hb : 0 < b) (hNl : 0 < Nl)
    (hne : (1 - x) * a + x * b ≠ 0) :
    x * b / ((1 - x) * a + x * b) - (x * b / ((1 - x) * a + x * b) - x) * exp ((-0) * ((1 - x) * a + x * b) / Nl) = x := by
  norm_num

/-- When the surface Al fraction follows the exponential expression thp, the total yield at dose p is Ys + (Yi−Ys)·exp(−p·Ds/Nl). -/
theorem total_yield_exponential_in_dose (x a b Nl p Ds Yi Ys xss thp yp : ℝ) (hx : 0 < x) (ha : 0 < a) (hb : 0 < b)
    (hNl : 0 < Nl) (hp : 0 < p) (hne : x / a + (1 - x) / b ≠ 0) (hne1 : Ds ≠ 0)
    (eDs : Ds = (1 - x) * a + x * b) (eYi : Yi = x * a + (1 - x) * b)
    (eYs : Ys = 1 / (x / a + (1 - x) / b)) (exss : xss = x * b / Ds)
    (ethp : thp = xss - (xss - x) * exp ((-p) * Ds / Nl))
    (eyp : yp = thp * a + (1 - thp) * b) :
    yp = Ys + (Yi - Ys) * exp ((-p) * Ds / Nl) := by
  subst eyp ethp exss eYs eYi eDs
  grind

/-- The logarithmic sensitivity of the steady yield to the Al yield, (a/Ys)·∂Ys/∂a at fixed x and b, equals the steady surface Al fraction xss. -/
theorem steady_yield_sensitivity_to_al_yield_equals_surface_fraction (x a b Ys Ds xss : ℝ) (hx : 0 < x) (ha : 0 < a) (hb : 0 < b)
    (hne : x / a + (1 - x) / b ≠ 0) (hne1 : Ds ≠ 0) (hne2 : Ys ≠ 0)
    (eYs : Ys = 1 / (x / a + (1 - x) / b)) (eDs : Ds = (1 - x) * a + x * b)
    (exss : xss = x * b / Ds) :
    a * deriv (fun a ↦ 1 / (x / a + (1 - x) / b)) a / Ys = xss := by
  subst exss eDs eYs
  have hder : HasDerivAt (fun a ↦ 1 / (x / a + (1 - x) / b)) _ a :=
    (hasDerivAt_const _ 1).fun_div (((hasDerivAt_const _ x).fun_div (hasDerivAt_id' _) (by positivity)).add_const ((1 - x) / b)) hne
  rw [hder.deriv]
  field_simp
  ring

end SteadyYieldAndSurfaceAlFraction
